import Mathlib

/-!
# Bump stress from laterally constrained underfill expansion

Solder bumps and underfill are bonded between rigid parallel faces, free to move apart without external force. Both are linear elastic, with small strains. The bumps are loaded uniaxially; the isotropic underfill has its in-plane strain imposed.

For the underfill, Ey is Young's modulus, nu Poisson's ratio, Msym the axial modulus at fixed lateral strain, th the unloaded thermal strain, and eL the strain imposed in both in-plane directions. With u the temperature rise from the stress-free state, th = aa·u and eL = al·u: aa is the underfill's mean expansion coefficient over the rise, al the imposed in-plane coefficient. The bumps have Young's modulus Eb, expansion coefficient asol and area fraction ph.

The underfill's free axial strain (at zero axial stress) is th + 2nu/(1 − nu)·(th − eL). Subtracting asol·u gives the mismatch strain; the stiffness factor Ssym times this mismatch is the bump stress.
-/

open Real

namespace BumpStressFromLaterallyConstrainedUnderfill

/-- At fixed imposed lateral strain eL and Poisson's ratio nu, the derivative of the underfill's free axial strain with respect to its thermal strain th is (1 + nu)/(1 − nu). -/
theorem free_axial_strain_deriv_wrt_thermal_strain (th eL nu : ℝ) (hth : 0 < th) (heL : 0 < eL) (hnu : 0 < nu) (hne : 1 - nu ≠ 0) :
    deriv (fun th ↦ th + 2 * nu / (1 - nu) * (th - eL)) th = (1 + nu) / (1 - nu) := by
  have hder : HasDerivAt (fun th ↦ th + 2 * nu / (1 - nu) * (th - eL)) _ th :=
    (hasDerivAt_id' _).fun_add (((hasDerivAt_id' _).sub_const eL).const_mul (2 * nu / (1 - nu)))
  rw [hder.deriv]
  field_simp
  ring

/-- The axial modulus Msym = Ey(1 − nu)/((1 + nu)(1 − 2nu)) equals the bulk modulus Ey/(3(1 − 2nu)) plus 4/3 of the shear modulus Ey/(2(1 + nu)). -/
theorem axial_modulus_eq_bulk_add_four_thirds_shear (Ey nu Msym : ℝ) (hEy : 0 < Ey) (hnu : 0 < nu) (hne : (1 + nu) * (1 - 2 * nu) ≠ 0)
    (hne1 : 3 * (1 - 2 * nu) ≠ 0) (eMsym : Msym = Ey * (1 - nu) / ((1 + nu) * (1 - 2 * nu))) :
    Msym = Ey / (3 * (1 - 2 * nu)) + 4 / 3 * Ey / (2 * (1 + nu)) := by
  subst eMsym
  grind

/-- The mismatch strain between underfill and bump equals (1 + nu)/(1 − nu)·(aa − αc)·u, where the neutral coefficient αc = ((1 − nu)·asol + 2nu·al)/(1 + nu) is a weighted mean of asol and al. -/
theorem mismatch_strain_in_terms_of_neutral_coefficient (aa al asol u nu : ℝ) (haa : 0 < aa) (hal : 0 < al) (hasol : 0 < asol) (hu : 0 < u)
    (hnu : 0 < nu) (hne : 1 - nu ≠ 0) :
    aa * u + 2 * nu / (1 - nu) * (aa * u - al * u) - asol * u = (1 + nu) / (1 - nu) * (aa - ((1 - nu) * asol + 2 * nu * al) / (1 + nu)) * u := by
  field_simp
  ring

/-- The reciprocal of the stiffness factor Ssym = (1 − ph)·Msym·Eb/(ph·Eb + (1 − ph)·Msym) is the sum of two compliances: 1/Eb for the bumps, and 1/Msym weighted by the area ratio ph/(1 − ph) for the underfill. -/
theorem inverse_stiffness_factor_eq_series_compliances (Ey Eb nu ph Msym Ssym : ℝ) (hEy : 0 < Ey) (hEb : 0 < Eb) (hnu : 0 < nu) (hph : 0 < ph)
    (hne : (1 + nu) * (1 - 2 * nu) ≠ 0) (hne1 : ph * Eb + (1 - ph) * Msym ≠ 0)
    (hne2 : Ssym ≠ 0) (hne3 : (1 - ph) * Msym ≠ 0)
    (eMsym : Msym = Ey * (1 - nu) / ((1 + nu) * (1 - 2 * nu)))
    (eSsym : Ssym = (1 - ph) * Msym * Eb / (ph * Eb + (1 - ph) * Msym)) :
    1 / Ssym = 1 / Eb + ph / ((1 - ph) * Msym) := by
  subst eSsym eMsym
  grind

end BumpStressFromLaterallyConstrainedUnderfill
